import Mathlib

/-!
# Free energy and elastic energy of a film transforming from hcp to fcc on a rigid substrate

A film on a rigid substrate transforms from hcp to fcc; x is the fcc volume fraction and T the temperature. The unstressed film transforms at T0 with constant latent heat L per volume. The transformation brings a stress-free in-plane strain s, and the substrate fixes the mean in-plane strain em relative to unstressed hcp. Strains are equal in both in-plane directions, and the normal stress vanishes. Both phases have biaxial modulus M, so an elastic strain η stores energy Mη² per volume. If regions accommodate their mutual misfit at no cost and phase boundaries carry no energy, the elastic strain is uniformly em − x·s. The free energy per volume, relative to unstressed hcp, is then x·L·(1 − T/T0) + M·(em − x·s)². If instead each region is clamped separately, the elastic strain is em in hcp and em − s in fcc. The theorems take all their variables positive.
-/

open Real

namespace FreeEnergyAndElasticEnergyOf

/-- At fixed temperature, the derivative of the accommodated film's free energy per volume with respect to the fcc fraction x is L·(1 − T/T0) − 2·M·s·(em − x·s). -/
theorem free_energy_derivative_wrt_fcc_fraction (x M L T T0 s em : ℝ) (hx : 0 < x) (hM : 0 < M) (hL : 0 < L) (hT : 0 < T) (hT0 : 0 < T0)
    (hs : 0 < s) (hem : 0 < em) :
    deriv (fun x ↦ x * L * (1 - T / T0) + M * (em - x * s) ^ 2) x = L * (1 - T / T0) - 2 * M * s * (em - x * s) := by
  have hder : HasDerivAt (fun x ↦ x * L * (1 - T / T0) + M * (em - x * s) ^ 2) _ x :=
    (((hasDerivAt_id' _).mul_const L).mul_const (1 - T / T0)).fun_add (((((hasDerivAt_id' _).mul_const s).const_sub em).fun_pow 2).const_mul M)
  rw [hder.deriv]
  ring

/-- The volume-weighted mean elastic energy density of separately clamped hcp and fcc regions equals that of the accommodated film, M·(em − x·s)², plus the term x·(1 − x)·M·s². -/
theorem clamped_elastic_energy_eq_accommodated_plus_deviation_energy (x M s em : ℝ) (hx : 0 < x) (hM : 0 < M) (hs : 0 < s) (hem : 0 < em) :
    (1 - x) * M * em ^ 2 + x * M * (em - s) ^ 2 = M * (em - x * s) ^ 2 + x * (1 - x) * M * s ^ 2 := by
  ring

end FreeEnergyAndElasticEnergyOf
